import Mathlib

/-!
# Critical crystallite size for tetragonal hafnia and zirconia

A crystallite of HfO₂, ZrO₂ or their alloy is a sphere of diameter d, with the same volume in the monoclinic and the tetragonal phase. Its free energy is a bulk term plus a surface term. The bulk free energies per volume are gmon (monoclinic) and gtet (tetragonal), and the surface free energies per area are smon and stet. At the critical diameter, the two phases have equal total free energy.

For the alloy Hf₁₋ₓZrₓO₂, the differences between the phases in bulk and in surface free energy are taken as linear in x. At a given temperature, wa and wb are the values of gtet − gmon for pure HfO₂ and pure ZrO₂, and da and db are their critical diameters.
-/

open Real

namespace CriticalCrystalliteSizeForTetragonalHafnia

/-- The free energy of the tetragonal sphere minus that of the monoclinic one is π d² (smon − stet) (d/d_c − 1), with the critical diameter d_c = 6 (smon − stet)/(gtet − gmon). -/
theorem free_energy_difference_eq_critical_diameter_form (d gmon gtet smon stet : ℝ) (hd : 0 < d) (hgmon : 0 < gmon) (hgtet : 0 < gtet)
    (hsmon : 0 < smon) (hstet : 0 < stet) (hne : 6 * (smon - stet) ≠ 0) :
    gtet * π * d ^ 3 / 6 + stet * π * d ^ 2 - (gmon * π * d ^ 3 / 6 + smon * π * d ^ 2) = π * d ^ 2 * (smon - stet) * (d * (gtet - gmon) / (6 * (smon - stet)) - 1) := by
  grind

/-- When a sphere of diameter d grows, its surface area increases by 4/d per added volume. -/
theorem sphere_area_per_added_volume (d : ℝ) (hd : 0 < d) (hne : deriv (fun d ↦ π * d ^ 3 / 6) d ≠ 0) :
    deriv (fun d ↦ π * d ^ 2) d / deriv (fun d ↦ π * d ^ 3 / 6) d = 4 / d := by
  have hder1 : HasDerivAt (fun d ↦ π * d ^ 2) _ d :=
    ((hasDerivAt_id' _).fun_pow 2).const_mul π
  have hder2 : HasDerivAt (fun d ↦ π * d ^ 3 / 6) _ d :=
    (((hasDerivAt_id' _).fun_pow 3).const_mul π).div_const 6
  rw [hder1.deriv, hder2.deriv]
  field_simp
  ring

/-- At x = 1/2, the critical diameter of the alloy is the mean of da and db with weights wa and wb. It differs from their plain average by (wa − wb)(da − db)/(2 (wa + wb)). -/
theorem equal_alloy_critical_diameter_sub_average (wa wb da db : ℝ) (hwa : 0 < wa) (hwb : 0 < wb) (hda : 0 < da) (hdb : 0 < db) :
    (wa * da + wb * db) / (wa + wb) - (da + db) / 2 = (wa - wb) * (da - db) / (2 * (wa + wb)) := by
  field_simp
  ring

end CriticalCrystalliteSizeForTetragonalHafnia
